import Mathlib

/-!
# Depolarisation of a square lattice of interface dipoles

Identical point dipoles, representing Mg–O units at an oxide–oxide interface, form an infinite square lattice and point along the interface normal. They interact through the vacuum permittivity ε₀, with no external field. A unit in a normal field E has the moment q0 + al·E, where q0 is the bare moment and al the polarisability. When all units have the same moment p, the others produce the field −g·p at each site, which defines g. The energy per site is then taken as (p − q0)²/(2·al) + g·p²/2.

The number of dipoles per area is d, and k = C·al/(4πε₀), where C is the sum of (m² + n²)^(−3/2) over all integer pairs (m, n) except (0, 0). Thus al·g = k·d^(3/2), and the electrostatic potential step across the array is q0/ε₀ times d/(1 + k·d^(3/2)).
-/

open Real

namespace DepolarisationOfASquareLatticeOf

/-- The moment q0/(1 + al·g) equals the bare moment plus the moment induced by the field of all other dipoles when they carry this same moment. -/
theorem depolarised_moment_is_self_consistent (g al q0 : ℝ) (hg : 0 < g) (hal : 0 < al) (hq0 : 0 < q0) :
    q0 - al * g * q0 / (1 + al * g) = q0 / (1 + al * g) := by
  field_simp
  ring

/-- The derivative of the energy per site with respect to the common moment p is zero at p = q0/(1 + al·g). -/
theorem energy_per_site_stationary_at_depolarised_moment (g al q0 : ℝ) (hg : 0 < g) (hal : 0 < al) (hq0 : 0 < q0) :
    deriv (fun p ↦ (p - q0) ^ 2 / (2 * al) + g * p ^ 2 / 2) (q0 / (1 + al * g)) = 0 := by
  have hder : HasDerivAt (fun p ↦ (p - q0) ^ 2 / (2 * al) + g * p ^ 2 / 2) _ (q0 / (1 + al * g)) :=
    ((((hasDerivAt_id' _).sub_const q0).fun_pow 2).div_const (2 * al)).fun_add ((((hasDerivAt_id' _).fun_pow 2).const_mul g).div_const 2)
  rw [hder.deriv]
  field_simp
  ring

/-- The potential step in units of q0/ε₀, d/(1 + k·d^(3/2)), has the derivative (1 − k·d^(3/2)/2)/(1 + k·d^(3/2))² with respect to the dipole density d. -/
theorem deriv_potential_step_wrt_density (d k : ℝ) (hd : 0 < d) (hk : 0 < k) :
    deriv (fun d ↦ d / (1 + k * (√d) ^ 3)) d = (1 - k * (√d) ^ 3 / 2) / (1 + k * (√d) ^ 3) ^ 2 := by
  have hder : HasDerivAt (fun d ↦ d / (1 + k * (√d) ^ 3)) _ d :=
    (hasDerivAt_id' _).fun_div (((((hasDerivAt_id' _).sqrt (by positivity)).fun_pow 3).const_mul k).const_add 1) (by positivity)
  rw [hder.deriv]
  grind

end DepolarisationOfASquareLatticeOf
